import Mathlib

/-!
# Gyromagnetic and resonance factors of a magnet with spin and orbital moments

In an isotropic magnet without magnetic anisotropy, the mean orbital angular momentum is ℓ times the mean spin, and the spin g factor is 2. The magnitude of the spin moment is ms, and that of the orbital moment is ml. Both are positive and the two moments are parallel, so ℓ = 2·ml/ms.

Reversing the magnetisation of a freely suspended rod makes it turn (Einstein–de Haas effect). This measures the gyromagnetic factor g′, defined by |J| = (2m/e)|μ|/g′, where μ is the total moment, J the total angular momentum of the magnetic electrons, and e and m are the elementary charge and the electron mass. Uniform precession at angular frequency ω in a field B measures the resonance factor g, defined by ħω = g·μB·B, with μB the Bohr magneton. The orbital state is taken to follow the spins, which gives g = 2 + ℓ = 2(ms + ml)/ms.
-/

open Real

namespace GyromagneticAndResonanceFactorsOfA

/-- With ℓ = 2·ml/ms, the gyromagnetic factor g′ = (2 + ℓ)/(1 + ℓ) equals 2(ms + ml)/(ms + 2·ml). -/
theorem gyromagnetic_factor_from_spin_and_orbital_moments (ms ml : ℝ) (hms : 0 < ms) (hml : 0 < ml) :
    (2 + 2 * ml / ms) / (1 + 2 * ml / ms) = 2 * (ms + ml) / (ms + 2 * ml) := by
  field_simp

/-- With g = 2(ms + ml)/ms and g′ = 2(ms + ml)/(ms + 2·ml), the reciprocals 1/g and 1/g′ add up to 1. -/
theorem reciprocal_resonance_and_gyromagnetic_factors_sum_to_one (ms ml : ℝ) (hms : 0 < ms) (hml : 0 < ml) :
    ms / (2 * (ms + ml)) + (ms + 2 * ml) / (2 * (ms + ml)) = 1 := by
  field_simp
  ring

/-- With g = 2(ms + ml)/ms, the ratio of the orbital moment to the spin moment is (g − 2)/2. -/
theorem orbital_to_spin_moment_ratio_from_resonance_factor (ms ml : ℝ) (hms : 0 < ms) (hml : 0 < ml) :
    (2 * (ms + ml) / ms - 2) / 2 = ml / ms := by
  field_simp
  ring

end GyromagneticAndResonanceFactorsOfA
